import Mathlib

/-!
# Two-beam grating fringes through focus with a slit source

A projection lens images a grating onto a wafer with two diffraction orders of equal intensity, which are in phase at x = z = 0. The model is scalar, free of aberrations and paraxial in phase, with all rays in the plane of diffraction. L is the vacuum wavelength, P the grating pitch at the wafer, N the refractive index there, x the position along the wafer and z the defocus. Directions are given by s = N sin θ, with θ the angle to the optical axis. The source is a uniform, incoherent slit pole centred on s = L/(2P) with half-width D. A source point offset by u from this centre sends its two beams to s = u ± L/(2P). Averaged over the pole, the intensity is proportional to 1 + (sin t / t) cos(2πx/P), where t = 2πzD/(NP). The factor sin t / t is signed, and its absolute value is the fringe contrast.
-/

open Real

namespace TwoBeamGratingFringesThroughFocus

/-- The paraxial phase difference between the beams at s = u + L/(2P) and s = u − L/(2P) equals 2πx/P − 2πzu/(NP). -/
theorem phase_difference_of_two_beams (x z P L N u : ℝ) (hx : 0 < x) (hz : 0 < z) (hP : 0 < P) (hL : 0 < L) (hN : 0 < N) :
    2 * π / L * ((u + L / (2 * P) - (u - L / (2 * P))) * x - z * ((u + L / (2 * P)) ^ 2 - (u - L / (2 * P)) ^ 2) / (2 * N)) = 2 * π * x / P - 2 * π * z * u / (N * P) := by
  field_simp
  ring

/-- For t > 0, the derivative of the signed fringe factor sin t / t with respect to t is (t cos t − sin t)/t². -/
theorem deriv_signed_fringe_factor (t : ℝ) (ht : 0 < t) :
    deriv (fun t ↦ sin t / t) t = (t * cos t - sin t) / t ^ 2 := by
  have hder : HasDerivAt (fun t ↦ sin t / t) _ t :=
    (hasDerivAt_id' _).sin.fun_div (hasDerivAt_id' _) (by positivity)
  rw [hder.deriv]
  ring

/-- For t > 0, the expression t cos t − sin t, the numerator in the slope of sin t / t, has the derivative −t sin t with respect to t. -/
theorem deriv_signed_fringe_factor_slope_numerator (t : ℝ) (ht : 0 < t) :
    deriv (fun t ↦ t * cos t - sin t) t = (-t) * sin t := by
  have hder : HasDerivAt (fun t ↦ t * cos t - sin t) _ t :=
    ((hasDerivAt_id' _).fun_mul (hasDerivAt_id' _).cos).fun_sub (hasDerivAt_id' _).sin
  rw [hder.deriv]
  ring

end TwoBeamGratingFringesThroughFocus
